import Mathlib

/-!
# Self-heating of a thermally activated film resistor

An insulating film with thermally activated resistance is heated by its own current I at film voltage V. It has a single temperature and, in steady state, loses its heat to a bath through a thermal resistance Θ.

ia is the current I, ra the film resistance at bath temperature, and ka = β₀Θ, where β₀ = ga/ta² is the fractional drop of resistance per kelvin at bath temperature. ta is the bath temperature, du the film's temperature rise above it, and ga the activation energy divided by Boltzmann's constant. Up to additive constants, log du + ga/(ta + du) is 2 ln V and log du − ga/(ta + du) is 2 ln I.

sx = β₀·du is the scaled temperature rise, and cx = ta/ga. The film resistance divided by ra is exp(−sx/(1 + cx·sx)).
-/

open Real

namespace SelfHeatingOfAThermallyActivated

/-- For the film voltage V = I·ra·(1 − x) with x = ka·I²·ra, the derivative dV/d ln I is I·ra·(1 − 3x). -/
theorem log_current_derivative_of_first_order_film_voltage (ia ra ka : ℝ) (hia : 0 < ia) (hra : 0 < ra) (hka : 0 < ka) :
    ia * deriv (fun ia ↦ ia * ra * (1 - ka * ia ^ 2 * ra)) ia = ia * ra * (1 - 3 * ka * ia ^ 2 * ra) := by
  have hder : HasDerivAt (fun ia ↦ ia * ra * (1 - ka * ia ^ 2 * ra)) _ ia :=
    ((hasDerivAt_id' _).mul_const ra).fun_mul (((((hasDerivAt_id' _).fun_pow 2).const_mul ka).mul_const ra).const_sub 1)
  rw [hder.deriv]
  ring

/-- The logarithmic slope d ln V/d ln I of the heated film is (1 − p)/(1 + p), where p = ga·du/(ta + du)². -/
theorem logarithmic_slope_of_heated_film (du ta ga : ℝ) (hdu : 0 < du) (hta : 0 < ta) (hga : 0 < ga)
    (hne : deriv (fun du ↦ log du - ga / (ta + du)) du ≠ 0) :
    deriv (fun du ↦ log du + ga / (ta + du)) du / deriv (fun du ↦ log du - ga / (ta + du)) du = (1 - ga * du / (ta + du) ^ 2) / (1 + ga * du / (ta + du) ^ 2) := by
  have hder1 : HasDerivAt (fun du ↦ log du + ga / (ta + du)) _ du :=
    ((hasDerivAt_id' _).log (by positivity)).fun_add ((hasDerivAt_const _ ga).fun_div ((hasDerivAt_id' _).const_add ta) (by positivity))
  have hder2 : HasDerivAt (fun du ↦ log du - ga / (ta + du)) _ du :=
    ((hasDerivAt_id' _).log (by positivity)).fun_sub ((hasDerivAt_const _ ga).fun_div ((hasDerivAt_id' _).const_add ta) (by positivity))
  rw [hder1.deriv, hder2.deriv]
  grind

/-- At zero temperature rise, the logarithmic slope d ln V/d ln I and the expression 1 − 2y have the same derivative with respect to sx. Here y = β₀ΘV²/ra is the heating parameter formed with the film voltage. -/
theorem logarithmic_slope_matches_one_sub_two_y_in_initial_rate (cx : ℝ) (hcx : 0 < cx) (hne : 1 + 0 / (1 + cx * 0) ^ 2 ≠ 0)
    (hne1 : (1 + cx * 0) ^ 2 ≠ 0) (hne2 : 1 + cx * 0 ≠ 0) :
    deriv (fun sx ↦ (1 - sx / (1 + cx * sx) ^ 2) / (1 + sx / (1 + cx * sx) ^ 2)) 0 = deriv (fun sx ↦ 1 - 2 * (sx * exp ((-sx) / (1 + cx * sx)))) 0 := by
  have hder1 : HasDerivAt (fun sx ↦ (1 - sx / (1 + cx * sx) ^ 2) / (1 + sx / (1 + cx * sx) ^ 2)) _ 0 :=
    (((hasDerivAt_id' _).fun_div ((((hasDerivAt_id' _).const_mul cx).const_add 1).fun_pow 2) (by positivity)).const_sub 1).fun_div (((hasDerivAt_id' _).fun_div ((((hasDerivAt_id' _).const_mul cx).const_add 1).fun_pow 2) (by positivity)).const_add 1) (by positivity)
  have hder2 : HasDerivAt (fun sx ↦ 1 - 2 * (sx * exp ((-sx) / (1 + cx * sx)))) _ 0 :=
    (((hasDerivAt_id' _).fun_mul ((hasDerivAt_id' _).fun_neg.fun_div (((hasDerivAt_id' _).const_mul cx).const_add 1) (by positivity)).exp).const_mul 2).const_sub 1
  rw [hder1.deriv, hder2.deriv]
  norm_num

/-- At zero temperature rise, dV/d ln I divided by I·ra and the expression 1 − 3x have the same derivative with respect to sx. Here x = β₀ΘI²·ra is the heating parameter formed with the current. -/
theorem scaled_voltage_derivative_matches_one_sub_three_x_in_initial_rate (cx : ℝ) (hcx : 0 < cx) (hne : 1 + cx * 0 ≠ 0) (hne1 : 1 + 0 / (1 + cx * 0) ^ 2 ≠ 0)
    (hne2 : (1 + cx * 0) ^ 2 ≠ 0) :
    deriv (fun sx ↦ exp ((-sx) / (1 + cx * sx)) * ((1 - sx / (1 + cx * sx) ^ 2) / (1 + sx / (1 + cx * sx) ^ 2))) 0 = deriv (fun sx ↦ 1 - 3 * (sx * exp (sx / (1 + cx * sx)))) 0 := by
  have hder1 : HasDerivAt (fun sx ↦ exp ((-sx) / (1 + cx * sx)) * ((1 - sx / (1 + cx * sx) ^ 2) / (1 + sx / (1 + cx * sx) ^ 2))) _ 0 :=
    ((hasDerivAt_id' _).fun_neg.fun_div (((hasDerivAt_id' _).const_mul cx).const_add 1) (by positivity)).exp.fun_mul ((((hasDerivAt_id' _).fun_div ((((hasDerivAt_id' _).const_mul cx).const_add 1).fun_pow 2) (by positivity)).const_sub 1).fun_div (((hasDerivAt_id' _).fun_div ((((hasDerivAt_id' _).const_mul cx).const_add 1).fun_pow 2) (by positivity)).const_add 1) (by positivity))
  have hder2 : HasDerivAt (fun sx ↦ 1 - 3 * (sx * exp (sx / (1 + cx * sx)))) _ 0 :=
    (((hasDerivAt_id' _).fun_mul ((hasDerivAt_id' _).fun_div (((hasDerivAt_id' _).const_mul cx).const_add 1) (by positivity)).exp).const_mul 3).const_sub 1
  rw [hder1.deriv, hder2.deriv]
  norm_num

end SelfHeatingOfAThermallyActivated
